import Mathlib

/-!
# Field enhancement at a rounded floating-gate corner

A rounded corner of a floating gate, of radius a, is separated from the facing electrode by charge-free oxide of uniform permittivity and thickness d. An edge is modelled by coaxial cylinders, a tip by concentric spheres; rho is the distance from the axis or centre. The gate (rho = a) is at potential 0 and the facing electrode (rho = a + d) at potential U > 0. The solutions of Laplace's equation are taken as given: U·log(rho/a)/log(1 + d/a) for cylinders, with log the natural logarithm, and U·(1/a − 1/rho)/(1/a − 1/(a + d)) for spheres. The hypothesis hne says that the respective denominator is nonzero. The derivative of the potential with respect to rho is the field magnitude. The enhancement factor is the field at the gate surface divided by the flat-film field U/d.
-/

open Real

namespace FieldEnhancementAtARoundedFloating

/-- The potential between coaxial cylinders takes the value U at the facing electrode, rho = a + d. -/
theorem cylinder_potential_at_outer_electrode_eq_voltage (a d U : ℝ) (ha : 0 < a) (hd : 0 < d) (hU : 0 < U) (hne : log (1 + d / a) ≠ 0) :
    U * log ((a + d) / a) / log (1 + d / a) = U := by
  grind

/-- For coaxial cylinders, the radial derivative of the potential at the gate surface, rho = a, is the flat-film field U/d times the factor (d/a)/log(1 + d/a). -/
theorem cylinder_surface_field_enhancement (a d U : ℝ) (ha : 0 < a) (hd : 0 < d) (hU : 0 < U) (hne : log (1 + d / a) ≠ 0) :
    deriv (fun rho ↦ U * log (rho / a) / log (1 + d / a)) a = U / d * (d / a) / log (1 + d / a) := by
  have hder : HasDerivAt (fun rho ↦ U * log (rho / a) / log (1 + d / a)) _ a :=
    ((((hasDerivAt_id' _).div_const a).log (by positivity)).const_mul U).div_const (log (1 + d / a))
  rw [hder.deriv]
  field_simp

/-- The potential between concentric spheres takes the value U at the facing electrode, rho = a + d. -/
theorem sphere_potential_at_outer_electrode_eq_voltage (a d U : ℝ) (ha : 0 < a) (hd : 0 < d) (hU : 0 < U) (hne : 1 / a - 1 / (a + d) ≠ 0) :
    U * (1 / a - 1 / (a + d)) / (1 / a - 1 / (a + d)) = U := by
  grind

/-- For concentric spheres, the radial derivative of the potential at the gate surface, rho = a, is the flat-film field U/d times the factor 1 + d/a. -/
theorem sphere_surface_field_enhancement (a d U : ℝ) (ha : 0 < a) (hd : 0 < d) (hU : 0 < U) (hne : 1 / a - 1 / (a + d) ≠ 0) :
    deriv (fun rho ↦ U * (1 / a - 1 / rho) / (1 / a - 1 / (a + d))) a = U / d * (1 + d / a) := by
  have hder : HasDerivAt (fun rho ↦ U * (1 / a - 1 / rho) / (1 / a - 1 / (a + d))) _ a :=
    ((((hasDerivAt_const _ 1).fun_div (hasDerivAt_id' _) (by positivity)).const_sub (1 / a)).const_mul U).div_const (1 / a - 1 / (a + d))
  rw [hder.deriv]
  grind

end FieldEnhancementAtARoundedFloating
